import Mathlib

/-!
# Double cantilever beam with a compliant interface: energy coefficients and face conditions of a loaded strip

Two isotropic, linearly elastic arms in plane strain, of thickness hs and modulus Es = E/(1−ν²), are bonded by linear springs of stiffness ks (traction per total opening). The axial stress is taken linear across each arm. With bending moment M(x) per width and D = Es·hs³/12, the complementary energy per width is

∫[M²/D + 12M′²/(5·Es·hs) + (13·hs/(35·Es) + 1/(2·ks))M″²]dx.

Writing it as (1/D)∫(M²+ℓ²M′²+λ⁴M″²)dx defines ℓ² and λ⁴. Also, q⁴ = 6·ks/(Es·hs³).

The linear profile is checked on an infinite strip of thickness hs, with one face free and the other under normal traction proportional to cos(ξx). Its Airy stress function is proportional to f(ss)·cos(ξx), where

f(ss) = (sinh(tt)+tt·cosh(tt))·(sinh(ss)−ss·cosh(ss)) + tt·ss·sinh(tt)·sinh(ss).

Here ss is ξ times the distance from the free face, and tt = ξ·hs is its value at the loaded face.
-/

open Real

namespace DoubleCantileverBeamWithACompliant

/-- The bending stiffness D times the shear coefficient 12/(5·Es·hs) of M′² in the energy equals hs²/5, which is ℓ². -/
theorem shear_length_squared_eq_thickness_squared_div_five (hs Es : ℝ) (hhs : 0 < hs) (hEs : 0 < Es) :
    Es * hs ^ 3 / 12 * 12 / (5 * Es * hs) = hs ^ 2 / 5 := by
  field_simp

/-- The bending stiffness D times the coefficient of M″² in the energy, which is λ⁴, equals the spring term 1/(4q⁴) plus the thickness-stretching term 13·hs⁴/420. -/
theorem lambda_fourth_eq_spring_term_add_thickness_term (hs Es ks : ℝ) (hhs : 0 < hs) (hEs : 0 < Es) (hks : 0 < ks) :
    Es * hs ^ 3 / 12 * (13 * hs / (35 * Es) + 1 / (2 * ks)) = 1 / (4 * (6 * ks / (Es * hs ^ 3))) + 13 * hs ^ 4 / 420 := by
  field_simp
  ring

/-- The profile f of the Airy stress function vanishes at ss = 0, stated as 1 + f(0) = 1. This is the condition of no normal traction on the free face. -/
theorem airy_profile_vanishes_at_free_face (tt : ℝ) (htt : 0 < tt) :
    1 + ((sinh tt + tt * cosh tt) * (sinh 0 - 0 * cosh 0) + tt * 0 * sinh tt * sinh 0) = 1 := by
  norm_num

/-- The derivative of f with respect to ss vanishes at ss = 0, stated as 1 + f′(0) = 1. This is the condition of no shear traction on the free face. -/
theorem airy_profile_derivative_vanishes_at_free_face (tt : ℝ) (htt : 0 < tt) :
    1 + deriv (fun ss ↦ (sinh tt + tt * cosh tt) * (sinh ss - ss * cosh ss) + tt * ss * sinh tt * sinh ss) 0 = 1 := by
  have hder : HasDerivAt (fun ss ↦ (sinh tt + tt * cosh tt) * (sinh ss - ss * cosh ss) + tt * ss * sinh tt * sinh ss) _ 0 :=
    (((hasDerivAt_id' _).sinh.fun_sub ((hasDerivAt_id' _).fun_mul (hasDerivAt_id' _).cosh)).const_mul (sinh tt + tt * cosh tt)).fun_add ((((hasDerivAt_id' _).const_mul tt).mul_const (sinh tt)).fun_mul (hasDerivAt_id' _).sinh)
  rw [hder.deriv]
  norm_num

/-- The derivative of f with respect to ss vanishes at ss = tt, stated as 1 + f′(tt) = 1. This is the condition of no shear traction on the loaded face. -/
theorem airy_profile_derivative_vanishes_at_loaded_face (tt : ℝ) (htt : 0 < tt) :
    1 + deriv (fun ss ↦ (sinh tt + tt * cosh tt) * (sinh ss - ss * cosh ss) + tt * ss * sinh tt * sinh ss) tt = 1 := by
  have hder : HasDerivAt (fun ss ↦ (sinh tt + tt * cosh tt) * (sinh ss - ss * cosh ss) + tt * ss * sinh tt * sinh ss) _ tt :=
    (((hasDerivAt_id' _).sinh.fun_sub ((hasDerivAt_id' _).fun_mul (hasDerivAt_id' _).cosh)).const_mul (sinh tt + tt * cosh tt)).fun_add ((((hasDerivAt_id' _).const_mul tt).mul_const (sinh tt)).fun_mul (hasDerivAt_id' _).sinh)
  rw [hder.deriv]
  ring

end DoubleCantileverBeamWithACompliant
